import Mathlib

/-!
# Andreev conductance ratio of a superconducting silicide contact

A ballistic wire meets a superconducting silicide of gap Δ through a barrier with energy-independent transmission probability T. Transport is elastic, phase coherent and spin independent, in one channel at zero temperature and magnetic field. An electron at energy E from the Fermi level has y = E/Δ. Inside the gap it returns as an Andreev hole with probability A = T²/Den and as an electron with probability B = 4(1 − T)(1 − y²)/Den, where Den = (2 − T)² − 4(1 − T)y². These expressions are taken as given. In units of 2e²/h, the differential conductance is 1 − B + A, with subgap closed form Kin, and the normal-state conductance is T. gT is the zero-bias ratio of superconducting to normal conductance, gg a given value of this ratio, and Tinv the corresponding effective transmission.
-/

open Real

namespace AndreevConductanceRatioOfASuperconducting

/-- For T > 0, y > 0 and Den ≠ 0, the subgap conductance 1 − B + A, in units of 2e²/h, equals 2T²/Den. -/
theorem subgap_conductance_closed_form (T y Den Kin : ℝ) (hT : 0 < T) (hy : 0 < y) (hne : Den ≠ 0)
    (eDen : Den = (2 - T) ^ 2 - 4 * (1 - T) * y ^ 2) (eKin : Kin = 2 * T ^ 2 / Den) :
    1 - 4 * (1 - T) * (1 - y ^ 2) / Den + T ^ 2 / Den = Kin := by
  subst eKin eDen
  field_simp
  ring

/-- For T > 0 and T ≠ 2, the subgap conductance 2T²/Den at y = 0, divided by the normal conductance T, equals gT = 2T/(2 − T)². -/
theorem zero_bias_conductance_ratio (T gT : ℝ) (hT : 0 < T) (hne : (2 - T) ^ 2 ≠ 0)
    (hne1 : (2 - T) ^ 2 - 4 * (1 - T) * 0 ^ 2 ≠ 0) (egT : gT = 2 * T / (2 - T) ^ 2) :
    2 * T ^ 2 / ((2 - T) ^ 2 - 4 * (1 - T) * 0 ^ 2) / T = gT := by
  subst egT
  grind

/-- For T > 0 and T ≠ 2, the derivative of the zero-bias ratio 2T/(2 − T)² with respect to the transmission T is 2(2 + T)/(2 − T)³. -/
theorem conductance_ratio_derivative_in_transmission (T : ℝ) (hT : 0 < T) (hne : (2 - T) ^ 2 ≠ 0) (hne1 : (2 - T) ^ 3 ≠ 0) :
    deriv (fun T ↦ 2 * T / (2 - T) ^ 2) T = 2 * (2 + T) / (2 - T) ^ 3 := by
  have hder : HasDerivAt (fun T ↦ 2 * T / (2 - T) ^ 2) _ T :=
    ((hasDerivAt_id' _).const_mul 2).fun_div (((hasDerivAt_id' _).const_sub 2).fun_pow 2) hne
  rw [hder.deriv]
  grind

/-- For gg > 0, the effective transmission Tinv = (2·gg + 1 − √(4·gg + 1))/gg, assumed different from 2, satisfies 2·Tinv/(2 − Tinv)² = gg. Inserted into the formula for the zero-bias ratio, it thus returns the given value. -/
theorem effective_transmission_reproduces_ratio (gg Tinv : ℝ) (hgg : 0 < gg) (hne : (2 - Tinv) ^ 2 ≠ 0)
    (eTinv : Tinv = (2 * gg + 1 - √(4 * gg + 1)) / gg) :
    2 * Tinv / (2 - Tinv) ^ 2 = gg := by
  subst eTinv
  grind

end AndreevConductanceRatioOfASuperconducting
